import Mathlib

/-!
# Kinetic exchange with site offset and intersite repulsion

Electrons occupy a lattice with one orbital and on average one electron per site. Us is the on-site repulsion, Vs the repulsion between neighbours, and ts a bond's hopping amplitude. A site's shifted energy is its site energy plus Vs times its number of bonds; Ds is the difference of shifted energies across a bond. From single occupancy, the two opposite hops cost Us − Vs ± Ds. For strong repulsion and weak hopping, second-order perturbation theory gives the bond term J(Sᵢ·Sⱼ − 1/4), with J = 2ts²[1/(Us − Vs + Ds) + 1/(Us − Vs − Ds)], taken here as given. Jsym denotes its closed form, Jzero its value at zero offset.

For an open chain a–b–c, ea, eb, ec are site energies, qa, qb, qc are occupations minus one, treated as real numbers, and Echain is the energy without hopping.
-/

open Real

namespace KineticExchangeWithSiteOffsetAnd

/-- For positive Us, Vs, site energies, qa and qb, and with qa + qb + qc = 0, the chain energy minus its value at single occupancy is (ea + Vs)qa + (eb + 2Vs)qb + (ec + Vs)qc + Us(qa² + qb² + qc²)/2 + Vs(qa·qb + qb·qc). -/
theorem three_site_chain_energy_in_charge_deviations (Us Vs ea eb ec qa qb qc Echain : ℝ) (hUs : 0 < Us) (hVs : 0 < Vs) (hea : 0 < ea)
    (heb : 0 < eb) (hec : 0 < ec) (hqa : 0 < qa) (hqb : 0 < qb) (eqc : qc = (-qa) - qb)
    (eEchain : Echain = ea * (1 + qa) + eb * (1 + qb) + ec * (1 + qc) + Us * ((1 + qa) * qa + (1 + qb) * qb + (1 + qc) * qc) / 2 + Vs * ((1 + qa) * (1 + qb) + (1 + qb) * (1 + qc))) :
    Echain - (ea + eb + ec + 2 * Vs) = (ea + Vs) * qa + (eb + 2 * Vs) * qb + (ec + Vs) * qc + Us * (qa ^ 2 + qb ^ 2 + qc ^ 2) / 2 + Vs * (qa * qb + qb * qc) := by
  subst eEchain eqc
  ring

/-- For positive parameters and nonzero denominators, the contributions 2ts²/(Us − Vs + Ds) and 2ts²/(Us − Vs − Ds) of the two opposite hops add up to Jsym = 4ts²(Us − Vs)/((Us − Vs)² − Ds²). -/
theorem exchange_coupling_closed_form (Us Vs Ds ts Jsym : ℝ) (hUs : 0 < Us) (hVs : 0 < Vs) (hDs : 0 < Ds) (hts : 0 < ts)
    (hne : (Us - Vs) ^ 2 - Ds ^ 2 ≠ 0) (hne1 : Us - Vs + Ds ≠ 0) (hne2 : Us - Vs - Ds ≠ 0)
    (eJsym : Jsym = 4 * ts ^ 2 * (Us - Vs) / ((Us - Vs) ^ 2 - Ds ^ 2)) :
    2 * ts ^ 2 * (1 / (Us - Vs + Ds) + 1 / (Us - Vs - Ds)) = Jsym := by
  subst eJsym
  field_simp
  ring

/-- With zero offset and no intersite repulsion, the closed form of the exchange coupling reduces to 4ts²/Us. -/
theorem exchange_coupling_without_offset_or_intersite_repulsion (Us ts : ℝ) (hUs : 0 < Us) (hts : 0 < ts) (hne : (Us - 0) ^ 2 - 0 ^ 2 ≠ 0) :
    4 * ts ^ 2 * (Us - 0) / ((Us - 0) ^ 2 - 0 ^ 2) = 4 * ts ^ 2 / Us := by
  field_simp
  ring

/-- With zero offset and Us ≠ Vs, the closed form of the exchange coupling reduces to Jzero = 4ts²/(Us − Vs). -/
theorem exchange_coupling_at_zero_offset (Us Vs ts Jzero : ℝ) (hUs : 0 < Us) (hVs : 0 < Vs) (hts : 0 < ts) (hne : Us - Vs ≠ 0)
    (hne1 : (Us - Vs) ^ 2 - 0 ^ 2 ≠ 0) (eJzero : Jzero = 4 * ts ^ 2 / (Us - Vs)) :
    4 * ts ^ 2 * (Us - Vs) / ((Us - Vs) ^ 2 - 0 ^ 2) = Jzero := by
  subst eJzero
  field_simp
  ring

end KineticExchangeWithSiteOffsetAnd
